import Mathlib

/-!
# Elastic energy of coherent zones with a dilatational misfit

Coherent zones sit in a matrix with the same isotropic, linear elastic constants: Young's modulus Y, Poisson's ratio nu, shear modulus G, Lamé's first constant lam and bulk modulus K. Strains are small, tension counts as positive, and interface energy is left out. Free of stress, a zone differs from the matrix by the linear strain ep in every direction.

In an infinite matrix, A is the total volume strain inside a zone and B the elastic energy per zone volume. For a spherical zone of radius R0, C = A/3 is the total strain in each direction inside, and r is the distance from the centre. In a flat layer, s is the elastic strain in both in-plane directions and e3 the one across the layer. A free cube has n cells along each edge and the volume fraction z of zones.
-/

open Real

namespace ElasticEnergyOfCoherentZonesWith

/-- The volume strain inside a zone, (3·lam + 2·G)·ep/(lam + 2·G), equals ep·(1 + nu)/(1 − nu). -/
theorem zone_volume_strain_from_poisson_ratio (Y ep nu A G lam : ℝ) (hY : 0 < Y) (hep : 0 < ep) (hnu : 0 < nu) (hne : 1 - nu ≠ 0)
    (hne1 : (1 + nu) * (1 - 2 * nu) ≠ 0) (hne2 : lam + 2 * G ≠ 0)
    (eA : A = ep * (1 + nu) / (1 - nu)) (eG : G = Y / (2 * (1 + nu)))
    (elam : lam = Y * nu / ((1 + nu) * (1 - 2 * nu))) :
    (3 * lam + 2 * G) * ep / (lam + 2 * G) = A := by
  subst elam eG eA
  grind

/-- The energy per zone volume in the infinite matrix, 2·G·A·ep, equals Y·ep²/(1 − nu). -/
theorem energy_per_zone_volume_from_volume_strain (Y ep nu A B G : ℝ) (hY : 0 < Y) (hep : 0 < ep) (hnu : 0 < nu) (hne : 1 - nu ≠ 0)
    (eA : A = ep * (1 + nu) / (1 - nu)) (eB : B = Y * ep ^ 2 / (1 - nu))
    (eG : G = Y / (2 * (1 + nu))) :
    2 * G * A * ep = B := by
  subst eG eB eA
  field_simp

/-- At the surface of a spherical zone, the radial stress 3·K·(C − ep) from inside equals the radial stress −4·G·C from outside. -/
theorem radial_stress_balances_at_sphere_surface (Y ep nu A C G lam K : ℝ) (hY : 0 < Y) (hep : 0 < ep) (hnu : 0 < nu) (hne : 1 - nu ≠ 0)
    (hne1 : (1 + nu) * (1 - 2 * nu) ≠ 0) (eA : A = ep * (1 + nu) / (1 - nu)) (eC : C = A / 3)
    (eG : G = Y / (2 * (1 + nu))) (elam : lam = Y * nu / ((1 + nu) * (1 - 2 * nu)))
    (eK : K = lam + 2 * G / 3) :
    3 * K * (C - ep) = (-4) * G * C := by
  subst eK elam eG eC eA
  grind

/-- The radial stress at the surface of a spherical zone is −2·Y·ep/(3·(1 − nu)). -/
theorem radial_stress_at_sphere_surface (Y ep nu A C G lam K : ℝ) (hY : 0 < Y) (hep : 0 < ep) (hnu : 0 < nu) (hne : 1 - nu ≠ 0)
    (hne1 : (1 + nu) * (1 - 2 * nu) ≠ 0) (hne2 : 3 * (1 - nu) ≠ 0)
    (eA : A = ep * (1 + nu) / (1 - nu)) (eC : C = A / 3) (eG : G = Y / (2 * (1 + nu)))
    (elam : lam = Y * nu / ((1 + nu) * (1 - 2 * nu))) (eK : K = lam + 2 * G / 3) :
    3 * K * (C - ep) = (-2) * Y * ep / (3 * (1 - nu)) := by
  subst eK elam eG eC eA
  grind

/-- Outside a spherical zone the radial displacement is C·R0³/r². Its derivative with respect to r, the radial strain, is −2·C·R0³/r³. -/
theorem radial_strain_outside_sphere (ep r R0 nu A C : ℝ) (hep : 0 < ep) (hr : 0 < r) (hR0 : 0 < R0) (hnu : 0 < nu)
    (hne : 1 - nu ≠ 0) (eA : A = ep * (1 + nu) / (1 - nu)) (eC : C = A / 3) :
    deriv (fun r ↦ ep * (1 + nu) / (1 - nu) / 3 * R0 ^ 3 / r ^ 2) r + 2 * C * R0 ^ 3 / r ^ 3 = 0 := by
  subst eC eA
  have hder : HasDerivAt (fun r ↦ ep * (1 + nu) / (1 - nu) / 3 * R0 ^ 3 / r ^ 2) _ r :=
    (hasDerivAt_const _ (ep * (1 + nu) / (1 - nu) / 3 * R0 ^ 3)).fun_div ((hasDerivAt_id' _).fun_pow 2) (by positivity)
  rw [hder.deriv]
  field_simp
  ring

/-- The elastic energy per volume inside a spherical zone, 9·K·(C − ep)²/2, equals 2·(1 − 2·nu)·Y·ep²/(3·(1 − nu)²). -/
theorem elastic_energy_density_inside_sphere (Y ep nu A C G lam K : ℝ) (hY : 0 < Y) (hep : 0 < ep) (hnu : 0 < nu) (hne : 1 - nu ≠ 0)
    (hne1 : (1 + nu) * (1 - 2 * nu) ≠ 0) (hne2 : 3 * (1 - nu) ^ 2 ≠ 0)
    (eA : A = ep * (1 + nu) / (1 - nu)) (eC : C = A / 3) (eG : G = Y / (2 * (1 + nu)))
    (elam : lam = Y * nu / ((1 + nu) * (1 - 2 * nu))) (eK : K = lam + 2 * G / 3) :
    9 * K * (C - ep) ^ 2 / 2 = 2 * (1 - 2 * nu) * Y * ep ^ 2 / (3 * (1 - nu) ^ 2) := by
  subst eK elam eG eC eA
  grind

/-- In a layer strained by s in both in-plane directions, the stress across the layer is zero if the strain in that direction is −2·nu·s/(1 − nu). -/
theorem no_normal_stress_across_strained_layer (Y s nu G e3 lam : ℝ) (hY : 0 < Y) (hs : 0 < s) (hnu : 0 < nu) (hne : 1 - nu ≠ 0)
    (hne1 : (1 + nu) * (1 - 2 * nu) ≠ 0) (eG : G = Y / (2 * (1 + nu)))
    (ee3 : e3 = (-2) * nu * s / (1 - nu)) (elam : lam = Y * nu / ((1 + nu) * (1 - 2 * nu))) :
    lam * (2 * s + e3) + 2 * G * e3 = 0 := by
  subst elam ee3 eG
  grind

/-- A layer strained by s in both in-plane directions and by −2·nu·s/(1 − nu) across stores the elastic energy Y·s²/(1 − nu) per volume. -/
theorem energy_density_of_equally_strained_layer (Y s nu G e3 lam : ℝ) (hY : 0 < Y) (hs : 0 < s) (hnu : 0 < nu) (hne : 1 - nu ≠ 0)
    (hne1 : (1 + nu) * (1 - 2 * nu) ≠ 0) (eG : G = Y / (2 * (1 + nu)))
    (ee3 : e3 = (-2) * nu * s / (1 - nu)) (elam : lam = Y * nu / ((1 + nu) * (1 - 2 * nu))) :
    lam * (2 * s + e3) ^ 2 / 2 + G * (2 * s ^ 2 + e3 ^ 2) = Y * s ^ 2 / (1 - nu) := by
  subst elam ee3 eG
  grind

/-- If all layers of a stack of zones and matrix share the total in-plane strain z·ep, the elastic energy per volume of the stack is B·z·(1 − z). -/
theorem layer_stack_energy_at_mean_misfit (Y ep nu z B : ℝ) (hY : 0 < Y) (hep : 0 < ep) (hnu : 0 < nu) (hz : 0 < z)
    (hne : 1 - nu ≠ 0) (eB : B = Y * ep ^ 2 / (1 - nu)) :
    Y / (1 - nu) * (z * (z * ep - ep) ^ 2 + (1 - z) * (z * ep) ^ 2) = B * z * (1 - z) := by
  subst eB
  ring

/-- Taking the (n − 2)³ inner cells from the n³ cells of a cube leaves 6·n² − 12·n + 8 outer cells. -/
theorem number_of_outer_cells_of_cube (n : ℝ) (hn : 0 < n) :
    n ^ 3 - (n - 2) ^ 3 = 6 * n ^ 2 - 12 * n + 8 := by
  ring

/-- The energy per cube volume is B·z for zones embedded in the infinite matrix and B·z·(1 − z) for fine zones in a free cube. The difference equals the energy per volume of one large inclusion with the misfit z·ep. -/
theorem embedded_minus_free_energy_is_mean_misfit_energy (Y ep nu z B : ℝ) (hY : 0 < Y) (hep : 0 < ep) (hnu : 0 < nu) (hz : 0 < z)
    (hne : 1 - nu ≠ 0) (eB : B = Y * ep ^ 2 / (1 - nu)) :
    B * z - B * z * (1 - z) = Y * (z * ep) ^ 2 / (1 - nu) := by
  subst eB
  ring

end ElasticEnergyOfCoherentZonesWith
